import Mathlib

/-!
# Consumption of a Ti barrier between Cu and Si from both faces

A planar Ti film of initial thickness Ls reacts with Cu and Si at constant temperature. At each face a compound TiMν (M = Cu or Si) grows from zero thickness by diffusion of M, with local equilibrium at the interfaces. For one face, Ds is the diffusion coefficient of M, gs the Gibbs energy released per Ti atom, ns the number ν, and Os the volume per formula unit; th is the thermal energy k_BT and t is time. The flux of M through a product layer of thickness w is J = (ns/Os)(Ds/th)(gs/ns)/w. The two faces react independently and consume Ti thicknesses √(a·t) and √(b·t), where a and b are the rate constants for Ti consumption on the Cu and Si sides. The film's lifetime is therefore Ls²/(√a + √b)². All quantities are positive.
-/

open Real

namespace ConsumptionOfATiBarrierBetween

/-- The product-layer thickness w = √(2·Ds·gs·t/(ns·th)) satisfies the growth equation dw/dt = (Os/ns)·J, where J is the diffusion flux of M through the layer. -/
theorem parabolic_thickness_satisfies_growth_law (t Ds gs th ns Os : ℝ) (ht : 0 < t) (hDs : 0 < Ds) (hgs : 0 < gs) (hth : 0 < th)
    (hns : 0 < ns) (hOs : 0 < Os) :
    deriv (fun t ↦ √(2 * Ds * gs * t / (ns * th))) t = Os / ns * (ns / Os) * (Ds / th) * (gs / ns) / √(2 * Ds * gs * t / (ns * th)) := by
  have hder : HasDerivAt (fun t ↦ √(2 * Ds * gs * t / (ns * th))) _ t :=
    (((hasDerivAt_id' _).const_mul (2 * Ds * gs)).div_const (ns * th)).sqrt (by positivity)
  rw [hder.deriv]
  field_simp

/-- The thickness s = √((a + b)·t), formed by adding the rate constants instead of the thicknesses consumed at the two faces, satisfies ds/dt = (a + b)/(2s). -/
theorem rate_equation_for_added_rate_constants (t a b : ℝ) (ht : 0 < t) (ha : 0 < a) (hb : 0 < b) :
    deriv (fun t ↦ √((a + b) * t)) t = (a + b) / (2 * √((a + b) * t)) := by
  have hder : HasDerivAt (fun t ↦ √((a + b) * t)) _ t :=
    ((hasDerivAt_id' _).const_mul (a + b)).sqrt (by positivity)
  rw [hder.deriv]
  ring

/-- The derivative of the logarithm of the lifetime with respect to a, at fixed b and Ls, multiplied by a, equals −√a/(√a + √b). This is minus the fraction of the film consumed from the Cu side. -/
theorem lifetime_log_sensitivity_eq_neg_consumed_fraction (a b Ls : ℝ) (ha : 0 < a) (hb : 0 < b) (hLs : 0 < Ls) :
    a * deriv (fun a ↦ log (Ls ^ 2 / (√a + √b) ^ 2)) a = (-√a) / (√a + √b) := by
  have hder : HasDerivAt (fun a ↦ log (Ls ^ 2 / (√a + √b) ^ 2)) _ a :=
    ((hasDerivAt_const _ (Ls ^ 2)).fun_div ((((hasDerivAt_id' _).sqrt (by positivity)).add_const (√b)).fun_pow 2) (by positivity)).log (by positivity)
  rw [hder.deriv]
  field_simp
  rw [Real.sq_sqrt (by positivity)]
  ring

end ConsumptionOfATiBarrierBetween
